import Mathlib

/-!
# Rigid bender XY₂: centre of mass and inverse bending inertia

A symmetric triatomic molecule XY₂ of point nuclei bends with fixed bond lengths. The central atom has mass MX, each end atom has mass mY, and both bonds have length rr. The bending coordinate t is π minus the bond angle, so t = 0 is the linear configuration. The y axis lies along the bisector of the bond angle; yX is the y coordinate of the central atom and yY that of each end atom. The mass ratios are ks = MX/(MX + 2·mY) and ds = mY/(MX + mY). Irr is the bending element of the inertia matrix: the bending kinetic energy is Irr/2 times the squared rate of change of t. The expressions for yX, yY and Irr in terms of t are taken as hypotheses.
-/

open Real

namespace RigidBenderXyCentreOfMass

/-- With the central atom at yX = (1 − ks)·rr·sin(t/2) and both end atoms at yY = −ks·rr·sin(t/2), the mass moments balance: 2·mY·yY = −MX·yX. That is, the centre of mass lies at y = 0. -/
theorem mass_moments_balance_along_bisector (t mY MX rr ks yX yY : ℝ) (ht : 0 < t) (hmY : 0 < mY) (hMX : 0 < MX) (hrr : 0 < rr)
    (eks : ks = MX / (MX + 2 * mY)) (eyX : yX = (1 - ks) * rr * sin (t / 2))
    (eyY : yY = (-ks) * rr * sin (t / 2)) :
    2 * mY * yY = (-MX) * yX := by
  subst eyY eyX eks
  field_simp
  ring

/-- If the bending inertia Irr = mY·rr²·(1 − ds·cos t)/(2(1 + ds)) is nonzero, its inverse in units of 1/(mY·rr²) is 2(1 + ds)/(1 − ds·cos t). -/
theorem inverse_bending_inertia_in_reduced_units (t mY MX rr ds Irr : ℝ) (ht : 0 < t) (hmY : 0 < mY) (hMX : 0 < MX) (hrr : 0 < rr)
    (hne : Irr ≠ 0) (hne1 : 1 - ds * cos t ≠ 0) (eds : ds = mY / (MX + mY))
    (eIrr : Irr = mY * rr ^ 2 * (1 - ds * cos t) / (2 * (1 + ds))) :
    mY * rr ^ 2 / Irr = 2 * (1 + ds) / (1 - ds * cos t) := by
  subst eIrr eds
  field_simp

end RigidBenderXyCentreOfMass
